import Mathlib

/-!
# Radius and refractive index of spheres from Rayleigh-Gans-Debye light scattering

Dilute identical homogeneous spheres (radius a, index nₚ) in a solvent (index n) scatter perpendicularly polarized light of vacuum wavenumber k₀. For weak contrast and small extra phase (Rayleigh-Gans-Debye approximation), one sphere's scattered-to-incident intensity ratio at distance R is k⁴V²(m²−1)²P/(16π²R²), with k = nk₀, m = nₚ/n and V = 4πa³/3. The form factor is P = [3(sin u − u cos u)/u³]², where u = 2ka·sin(θ/2) at scattering angle θ.

In the contrast identity, p1 = n, p2 = nₚ and p3 = k₀. In the index derivatives, p1 = n₁ and p2 = n₂ are two solvents' indices, and p3 = ρ = √(J₂/J₁), where J₁, J₂ are the forward intensities at equal number density. Since J ∝ (nₚ²−n²)², the solution for nₚ between n₁ and n₂ is npf = √((n₂²+ρn₁²)/(1+ρ)).
-/

open Real

namespace RadiusAndRefractiveIndexOfSpheres

/-- For a sphere, the coefficient of k⁴a⁶P/R² in the Rayleigh-Gans-Debye intensity ratio, (4π/3)²(m² − 1)²/(16π²), equals [(m² + 2)/3]² times Rayleigh's coefficient [(m² − 1)/(m² + 2)]². -/
theorem rgd_prefactor_eq_factor_mul_rayleigh_prefactor (m : ℝ) (hm : 0 < m) :
    (4 * π / 3) ^ 2 * (m ^ 2 - 1) ^ 2 / (16 * π ^ 2) = ((m ^ 2 + 2) / 3) ^ 2 * ((m ^ 2 - 1) / (m ^ 2 + 2)) ^ 2 := by
  field_simp
  ring

/-- With k = nk₀ and m = nₚ/n, the contrast factor k²(m² − 1) equals k₀²(nₚ² − n²). -/
theorem contrast_in_terms_of_vacuum_wavenumber (p1 p2 p3 : ℝ) (hp1 : 0 < p1) (hp2 : 0 < p2) (hp3 : 0 < p3) :
    (p1 * p3) ^ 2 * ((p2 / p1) ^ 2 - 1) = p3 ^ 2 * (p2 ^ 2 - p1 ^ 2) := by
  field_simp

/-- The function sin u − u cos u in the sphere's form factor has derivative u sin u for u > 0. -/
theorem deriv_sphere_amplitude_numerator (u : ℝ) (hu : 0 < u) :
    deriv (fun u ↦ sin u - u * cos u) u = u * sin u := by
  have hder : HasDerivAt (fun u ↦ sin u - u * cos u) _ u :=
    (hasDerivAt_id' _).sin.fun_sub ((hasDerivAt_id' _).fun_mul (hasDerivAt_id' _).cos)
  rw [hder.deriv]
  ring

/-- At fixed n₂ and ρ, the derivative of the particle index nₚ = √((n₂² + ρn₁²)/(1 + ρ)) with respect to the solvent index n₁ is ρn₁/[nₚ(1 + ρ)]. -/
theorem deriv_particle_index_wrt_first_solvent_index (p1 p2 p3 npf : ℝ) (hp1 : 0 < p1) (hp2 : 0 < p2) (hp3 : 0 < p3)
    (enpf : npf = √((p2 ^ 2 + p3 * p1 ^ 2) / (1 + p3))) :
    deriv (fun p1 ↦ √((p2 ^ 2 + p3 * p1 ^ 2) / (1 + p3))) p1 = p3 * p1 / (npf * (1 + p3)) := by
  subst enpf
  have hder : HasDerivAt (fun p1 ↦ √((p2 ^ 2 + p3 * p1 ^ 2) / (1 + p3))) _ p1 :=
    (((((hasDerivAt_id' _).fun_pow 2).const_mul p3).const_add (p2 ^ 2)).div_const (1 + p3)).sqrt (by positivity)
  rw [hder.deriv]
  field_simp
  ring

/-- At fixed n₁ and ρ, the derivative of the particle index nₚ = √((n₂² + ρn₁²)/(1 + ρ)) with respect to the solvent index n₂ is n₂/[nₚ(1 + ρ)]. -/
theorem deriv_particle_index_wrt_second_solvent_index (p1 p2 p3 npf : ℝ) (hp1 : 0 < p1) (hp2 : 0 < p2) (hp3 : 0 < p3)
    (enpf : npf = √((p2 ^ 2 + p3 * p1 ^ 2) / (1 + p3))) :
    deriv (fun p2 ↦ √((p2 ^ 2 + p3 * p1 ^ 2) / (1 + p3))) p2 = p2 / (npf * (1 + p3)) := by
  subst enpf
  have hder : HasDerivAt (fun p2 ↦ √((p2 ^ 2 + p3 * p1 ^ 2) / (1 + p3))) _ p2 :=
    ((((hasDerivAt_id' _).fun_pow 2).add_const (p3 * p1 ^ 2)).div_const (1 + p3)).sqrt (by positivity)
  rw [hder.deriv]
  field_simp
  ring

/-- At fixed n₁ and n₂, the forward amplitude ratio ρ times the derivative of nₚ = √((n₂² + ρn₁²)/(1 + ρ)) with respect to ρ equals −ρ(n₂² − n₁²)/[2nₚ(1 + ρ)²]. -/
theorem particle_index_sensitivity_to_relative_change_of_amplitude_ratio (p1 p2 p3 npf : ℝ) (hp1 : 0 < p1) (hp2 : 0 < p2) (hp3 : 0 < p3)
    (enpf : npf = √((p2 ^ 2 + p3 * p1 ^ 2) / (1 + p3))) :
    p3 * deriv (fun p3 ↦ √((p2 ^ 2 + p3 * p1 ^ 2) / (1 + p3))) p3 = (-p3) * (p2 ^ 2 - p1 ^ 2) / (2 * npf * (1 + p3) ^ 2) := by
  subst enpf
  have hder : HasDerivAt (fun p3 ↦ √((p2 ^ 2 + p3 * p1 ^ 2) / (1 + p3))) _ p3 :=
    ((((hasDerivAt_id' _).mul_const (p1 ^ 2)).const_add (p2 ^ 2)).fun_div ((hasDerivAt_id' _).const_add 1) (by positivity)).sqrt (by positivity)
  rw [hder.deriv]
  field_simp
  ring

end RadiusAndRefractiveIndexOfSpheres
